import Mathlib

/-!
# The e-fold voltage of a Fowler–Nordheim rate law in a voltage ramp

A linear voltage ramp stresses an oxide film in a uniform field. Traps form at a rate k proportional to the Fowler–Nordheim current, k ∝ v² exp(−b/v). Here v > 0 is the voltage magnitude across the film, and b > 0 is the Fowler–Nordheim exponent's field constant times the film thickness.

The local slope is g = d(ln k)/dv; its inverse w = 1/g is the e-fold voltage. For this law w = v²/(b + 2v), written wf, and wp is dw/dv. Without the prefactor v², g = b/v² and w = v²/b. These expressions are taken as given.

For a ramp from zero to v at rate R, the time at constant v giving the same dose ∫k dt is (1 − dw/dv + …)/(gR). Thus dw/dv is the first-order relative reduction from the constant-slope value 1/(gR).
-/

open Real

namespace TheEFoldVoltageOfA

/-- The e-fold voltage v²/(b + 2v) of the Fowler–Nordheim law has the derivative wp = 2v(b + v)/(b + 2v)² with respect to the voltage v. -/
theorem efold_voltage_deriv_with_prefactor (v b wp : ℝ) (hv : 0 < v) (hb : 0 < b) (ewp : wp = deriv (fun v ↦ v ^ 2 / (b + 2 * v)) v) :
    wp = 2 * v * (b + v) / (b + 2 * v) ^ 2 := by
  subst ewp
  have hder : HasDerivAt (fun v ↦ v ^ 2 / (b + 2 * v)) _ v :=
    ((hasDerivAt_id' _).fun_pow 2).fun_div (((hasDerivAt_id' _).const_mul 2).const_add b) (by positivity)
  rw [hder.deriv]
  ring

/-- The e-fold voltage v²/b of the rate law without the prefactor v² has the derivative 2v/b with respect to the voltage v. -/
theorem efold_voltage_deriv_without_prefactor (v b : ℝ) (hv : 0 < v) (hb : 0 < b) :
    deriv (fun v ↦ v ^ 2 / b) v = 2 * v / b := by
  have hder : HasDerivAt (fun v ↦ v ^ 2 / b) _ v :=
    ((hasDerivAt_id' _).fun_pow 2).div_const b
  rw [hder.deriv]
  ring

/-- The squared slope 1/wf² of the Fowler–Nordheim law equals (b/v²)², the squared slope without the prefactor v², multiplied by (1 + 2v/b)². -/
theorem squared_slope_with_prefactor_eq_factor_times_without (v b wf : ℝ) (hv : 0 < v) (hb : 0 < b) (ewf : wf = v ^ 2 / (b + 2 * v)) :
    1 / wf ^ 2 = (b / v ^ 2) ^ 2 * (1 + 2 * v / b) ^ 2 := by
  subst ewf
  field_simp

end TheEFoldVoltageOfA
